import Mathlib

/-!
# Self-heating and the continuous-wave threshold of a diode laser

A diode laser runs in a steady state on a mount of fixed temperature. Its threshold current grows as exp(T/T₀) with the junction temperature T, where T₀ is a constant. The junction is warmer than the mount by the thermal resistance R_th times the heat released per unit time, which is the electrical power minus the emitted power. The voltage V is constant, and above threshold the emitted power is S times the current in excess of threshold, with constant slope S.

The symbol x is the current I multiplied by R_th V/T₀, that is, the temperature rise it would cause without emission, in units of T₀. The symbol b is the threshold current at the actual junction temperature, multiplied by the same factor, and s is S/V. At the continuous-wave threshold, x exp(−x) equals the pulsed threshold current at the mount temperature, multiplied by R_th V/T₀.
-/

open Real

namespace SelfHeatingAndTheContinuousWave

/-- For a positive scaled current x, the derivative of x exp(−x) with respect to x is (1 − x) exp(−x). -/
theorem deriv_scaled_current_mul_exp_neg (x : ℝ) (hx : 0 < x) :
    deriv (fun x ↦ x * exp (-x)) x = (1 - x) * exp (-x) := by
  have hder : HasDerivAt (fun x ↦ x * exp (-x)) _ x :=
    (hasDerivAt_id' _).fun_mul (hasDerivAt_id' _).fun_neg.exp
  rw [hder.deriv]
  ring

/-- The junction temperature rise of a lasing state in units of T₀, x − s (x − b), minus the scaled threshold current b equals (1 − s) times the difference between the scaled current x and b. -/
theorem lasing_junction_rise_sub_threshold (x s b : ℝ) (hx : 0 < x) (hs : 0 < s) (hb : 0 < b) :
    x - s * (x - b) - b = (1 - s) * (x - b) := by
  ring

end SelfHeatingAndTheContinuousWave
